import Mathlib

/-!
# Azimuthal derivative of the dipole–dipole integrand on two faces of the unit cube

A water dimer is modelled as two point dipoles at fixed separation, with energy U = U₀(sin θ₁ sin θ₂ cos ψ − 2 cos θ₁ cos θ₂). Here U₀ sets the energy scale, θ₁ and θ₂ are polar angles from the line joining the dipoles, and ψ is the difference of their azimuths. Put x = |cos θ₁|, y = |cos θ₂| and ψ = πz/2. The cross term in U² averages to zero, so the orientational average of U²/U₀² is the integral over the unit cube of

f(x, y, z) = (1 − x²)(1 − y²) cos²(πz/2) + 4x²y².

The Hardy–Krause variation of f, which enters the error bound for averaging over Halton points, is built from derivatives of f on faces where the remaining coordinates equal 1. The theorems evaluate ∂f/∂z on the faces y = 1 and x = 1.
-/

open Real

namespace AzimuthalDerivativeOfTheDipoleDipole

/-- On the face y = 1, where the second dipole lies along the line joining the two, the derivative of f(x, 1, z) with respect to the scaled azimuth z is zero for x > 0 and z > 0. -/
theorem azimuthal_derivative_vanishes_on_face_y_eq_one (x z : ℝ) (hx : 0 < x) (hz : 0 < z) :
    deriv (fun z ↦ (1 - x ^ 2) * (1 - 1 ^ 2) * (cos (π * z / 2)) ^ 2 + 4 * x ^ 2 * 1 ^ 2) z = 0 := by
  have hder : HasDerivAt (fun z ↦ (1 - x ^ 2) * (1 - 1 ^ 2) * (cos (π * z / 2)) ^ 2 + 4 * x ^ 2 * 1 ^ 2) _ z :=
    (((((hasDerivAt_id' _).const_mul π).div_const 2).cos.fun_pow 2).const_mul ((1 - x ^ 2) * (1 - 1 ^ 2))).add_const (4 * x ^ 2 * 1 ^ 2)
  rw [hder.deriv]
  ring

/-- On the face x = 1, where the first dipole lies along the line joining the two, the derivative of f(1, y, z) with respect to the scaled azimuth z is zero for y > 0 and z > 0. -/
theorem azimuthal_derivative_vanishes_on_face_x_eq_one (y z : ℝ) (hy : 0 < y) (hz : 0 < z) :
    deriv (fun z ↦ (1 - 1 ^ 2) * (1 - y ^ 2) * (cos (π * z / 2)) ^ 2 + 4 * 1 ^ 2 * y ^ 2) z = 0 := by
  have hder : HasDerivAt (fun z ↦ (1 - 1 ^ 2) * (1 - y ^ 2) * (cos (π * z / 2)) ^ 2 + 4 * 1 ^ 2 * y ^ 2) _ z :=
    (((((hasDerivAt_id' _).const_mul π).div_const 2).cos.fun_pow 2).const_mul ((1 - 1 ^ 2) * (1 - y ^ 2))).add_const (4 * 1 ^ 2 * y ^ 2)
  rw [hder.deriv]
  ring

end AzimuthalDerivativeOfTheDipoleDipole
